import Mathlib

/-!
# Accelerator coverage and scaled sidewall travel in trench filling

Metal grows into a trench along its surface normal with speed u0 + u1·θ, where θ is the coverage by an adsorbed accelerator. Adsorbate is neither desorbed nor buried, and uptake per site has the rate kc·(1 − θ), where kc is the uptake constant times the uniform, constant accelerator concentration. The sidewalls and the bottom are flat, and the bottom is saturated (θ = 1).

t is the time, b0 the initial adsorbed amount per surface site (on the sidewalls, their initial coverage), and thS the sidewall coverage at time t. ww is the trench width, aa the depth divided by the width, and pp = kc·ww/u0.

A separate case without uptake is a concave circular arc of initial radius rho, which grows towards its centre at the constant speed u0.
-/

open Real

namespace AcceleratorCoverageAndScaledSidewallTravel

/-- On the shrinking arc without uptake, the adsorbed amount per site b0·rho/(rho − u0·t) increases at a rate equal to the curvature 1/(rho − u0·t) times the growth speed u0 times the amount itself. -/
theorem deriv_adsorbed_amount_on_shrinking_arc (u0 b0 t rho : ℝ) (hu0 : 0 < u0) (hb0 : 0 < b0) (ht : 0 < t) (hrho : 0 < rho)
    (hne : rho - u0 * t ≠ 0) :
    deriv (fun t ↦ b0 * rho / (rho - u0 * t)) t = u0 / (rho - u0 * t) * (b0 * rho / (rho - u0 * t)) := by
  have hder : HasDerivAt (fun t ↦ b0 * rho / (rho - u0 * t)) _ t :=
    (hasDerivAt_const _ (b0 * rho)).fun_div (((hasDerivAt_id' _).const_mul u0).const_sub rho) hne
  rw [hder.deriv]
  field_simp
  ring

/-- The sidewall coverage 1 − (1 − b0)·exp(−kc·t) changes in time at the uptake rate kc·(1 − thS). -/
theorem deriv_sidewall_coverage_eq_uptake_rate (kc b0 t thS : ℝ) (hkc : 0 < kc) (hb0 : 0 < b0) (ht : 0 < t)
    (ethS : thS = 1 - (1 - b0) * exp ((-kc) * t)) :
    deriv (fun t ↦ 1 - (1 - b0) * exp ((-kc) * t)) t = kc * (1 - thS) := by
  subst ethS
  have hder : HasDerivAt (fun t ↦ 1 - (1 - b0) * exp ((-kc) * t)) _ t :=
    (((hasDerivAt_id' _).const_mul (-kc)).exp.const_mul (1 - b0)).const_sub 1
  rw [hder.deriv]
  ring

/-- Take the distance that an unhindered sidewall would travel in the time the saturated bottom needs to reach the trench mouth. Divided by the trench width, it equals an expression in aa, u1/u0, pp and b0 alone. -/
theorem sidewall_travel_div_width_eq_scaled_form (u0 u1 b0 ww aa pp : ℝ) (hu0 : 0 < u0) (hu1 : 0 < u1) (hb0 : 0 < b0) (hww : 0 < ww)
    (haa : 0 < aa) (hpp : 0 < pp) :
    ((u0 + u1) * (aa * ww / (u0 + u1)) - u1 * (1 - b0) * (1 - exp ((-(pp * u0 / ww)) * (aa * ww / (u0 + u1)))) / (pp * u0 / ww)) / ww = aa - u1 / u0 * (1 - b0) * (1 - exp ((-pp) * aa / (1 + u1 / u0))) / pp := by
  field_simp

end AcceleratorCoverageAndScaledSidewallTravel
